import Mathlib

/-!
# Threshold voltage of a transistor with a floating p-GaN layer

In the gate stack of a normally-off transistor, a p-GaN layer without a lead of its own lies between a Schottky metal and an AlGaN barrier, with the GaN channel below. The layer has a single potential, and the channel is at zero potential. The Schottky junction has the constant capacitance per area cs, the barrier junction cb. The gate is first held at the voltage vg. The resting potential of the p-GaN is vr, and at the start of the sweep its potential is vr − u, so u is the amount by which it lies below rest. The gate is then swept down so fast that the charge of the p-GaN stays constant. The channel empties when the p-GaN potential reaches the fixed value phi, and the gate voltage at that moment is the threshold voltage vth. Layer charges are per area and leave out a constant fixed charge.
-/

open Real

namespace ThresholdVoltageOfATransistorWith

/-- If the threshold voltage is vth = vg − (cs + cb)/cs · (vr − u − phi), the charge of the p-GaN layer at the start of the sweep equals its charge when the channel empties. -/
theorem layer_charge_at_sweep_start_eq_at_threshold (cs cb phi vg vr u vth : ℝ) (hcs : 0 < cs) (hcb : 0 < cb) (hphi : 0 < phi) (hvg : 0 < vg)
    (hvr : 0 < vr) (hu : 0 < u) (evth : vth = vg - (cs + cb) / cs * (vr - u - phi)) :
    cs * (vr - u - vg) + cb * (vr - u) = cs * (phi - vth) + cb * phi := by
  subst evth
  field_simp
  ring

/-- The derivative of the threshold voltage vg − (cs + cb)/cs · (vr − u − phi) with respect to u, the lowering of the p-GaN potential below rest, is (cs + cb)/cs. -/
theorem deriv_threshold_voltage_wrt_potential_lowering (cs cb phi vg vr u : ℝ) (hcs : 0 < cs) (hcb : 0 < cb) (hphi : 0 < phi) (hvg : 0 < vg)
    (hvr : 0 < vr) (hu : 0 < u) :
    deriv (fun u ↦ vg - (cs + cb) / cs * (vr - u - phi)) u = (cs + cb) / cs := by
  have hder : HasDerivAt (fun u ↦ vg - (cs + cb) / cs * (vr - u - phi)) _ u :=
    ((((hasDerivAt_id' _).const_sub vr).sub_const phi).const_mul ((cs + cb) / cs)).const_sub vg
  rw [hder.deriv]
  ring

end ThresholdVoltageOfATransistorWith
